import Mathlib

/-!
# The Landé factor as the nonrelativistic limit of the Dirac g factor for positive κ

A Dirac electron is bound in a central potential. A uniform magnetic field B shifts its level in first order by g_j μ_B B m, with μ_B the Bohr magneton and m the magnetic quantum number. The symbol kk is the Dirac quantum number κ, related to the total and orbital angular momenta by j(j+1) = κ² − 1/4 and l(l+1) = κ(κ+1). The theorems treat kk as a positive real number; positive κ corresponds to κ = l and j = l − 1/2.

The formula g_j = κ(κ⟨β⟩ − 1/2)/(j(j+1)), obtained from the radial Dirac equations, is taken as a premise. Here ⟨β⟩ is the expectation value of the Dirac matrix β, which tends to 1 in the nonrelativistic limit. The number 3/4 is s(s+1) for spin s = 1/2. Both theorems are algebraic identities.
-/

open Real

namespace TheLandFactorAsTheNonrelativistic

/-- For κ > 0 with κ² − 1/4 ≠ 0, the Dirac g factor with ⟨β⟩ set to 1, κ(κ − 1/2)/(κ² − 1/4), equals 2κ/(2κ + 1). -/
theorem dirac_g_factor_at_beta_one_for_positive_kappa (kk : ℝ) (hkk : 0 < kk) (hne : kk ^ 2 - 1 / 4 ≠ 0) :
    kk * (kk - 1 / 2) / (kk ^ 2 - 1 / 4) = 2 * kk / (2 * kk + 1) := by
  grind

/-- For κ > 0 with κ² − 1/4 ≠ 0, the Landé expression 1 + [j(j+1) + 3/4 − l(l+1)]/[2j(j+1)], written with j(j+1) = κ² − 1/4 and l(l+1) = κ(κ+1), equals 2κ/(2κ + 1). -/
theorem lande_factor_in_terms_of_positive_kappa (kk : ℝ) (hkk : 0 < kk) (hne : 2 * (kk ^ 2 - 1 / 4) ≠ 0) :
    1 + (kk ^ 2 - 1 / 4 + 3 / 4 - kk * (kk + 1)) / (2 * (kk ^ 2 - 1 / 4)) = 2 * kk / (2 * kk + 1) := by
  grind

end TheLandFactorAsTheNonrelativistic
